import Mathlib

/-!
# Background-equalising exposure in electron-beam lithography: residual kernel and grating modulation

In electron-beam lithography, absorbed energy is modelled as the dose map convolved with two normalised Gaussians: forward scattering (1/e radius a, weight ps = 1/(1+et)) and backscattering (1/e radius b, weight qs = et/(1+et)). Here et is the ratio of backscattered to forward energy, and dl = √(b²−a²).

To level the background (all energy except the first exposure's forward image), the complementary pattern is exposed at relative dose qs with Gaussian blur of 1/e radius sg. The background becomes qs plus the pattern convolved with the residual kernel qs·[g(b²) − ps·g(a²+sg²) − qs·g(b²+sg²)], where g(w) = exp(−r²/w)/(πw). Choosing sg² = ps·dl² cancels the kernel's k² term (k is the wavenumber).

Deep inside a grating with line coverage cc, energy is taken to range from B to ps+B, with background B = qs·cc after one exposure and qs after both. A uniform exposure deposits 1.
-/

open Real

namespace BackgroundEqualisingExposureInElectronBeam

/-- For the blur sg² = ps·dl², the second exposure has the squared ranges b² − qs·dl² and b² + ps·dl². The fourth power b⁴ of the backscatter range minus the squares of these two, weighted by ps and qs, equals −ps·qs·dl⁴. -/
theorem fourth_power_range_combination_at_k2_cancelling_blur (b et dl ps qs : ℝ) (hb : 0 < b) (het : 0 < et) (hdl : 0 < dl) (eps : ps = 1 / (1 + et))
    (eqs : qs = et / (1 + et)) :
    b ^ 4 - ps * (b ^ 2 - qs * dl ^ 2) ^ 2 - qs * (b ^ 2 + ps * dl ^ 2) ^ 2 = (-ps) * qs * dl ^ 4 := by
  subst eqs eps
  field_simp
  ring

/-- The residual kernel at the origin is proportional to 1/b² − ps/(a²+sg²) − qs/(b²+sg²). The numerator of this expression over the denominator b²(a²+sg²)(b²+sg²) equals sg⁴ + a²·sg² − ps·b²·(b²−a²). -/
theorem kernel_at_origin_numerator_is_quadratic_in_squared_blur (a b sg et ps qs : ℝ) (ha : 0 < a) (hb : 0 < b) (hsg : 0 < sg) (het : 0 < et)
    (eps : ps = 1 / (1 + et)) (eqs : qs = et / (1 + et)) :
    (a ^ 2 + sg ^ 2) * (b ^ 2 + sg ^ 2) - b ^ 2 * (ps * (b ^ 2 + sg ^ 2) + qs * (a ^ 2 + sg ^ 2)) = sg ^ 4 + a ^ 2 * sg ^ 2 - ps * b ^ 2 * (b ^ 2 - a ^ 2) := by
  subst eqs eps
  field_simp
  ring

/-- At the blur sg² = ps·dl², with b² = a² + dl², the numerator sg⁴ + a²·sg² − ps·b²·dl² of the residual kernel at the origin takes the value −ps·qs·dl⁴. -/
theorem kernel_at_origin_numerator_at_k2_cancelling_blur (a et dl ps qs : ℝ) (ha : 0 < a) (het : 0 < et) (hdl : 0 < dl) (eps : ps = 1 / (1 + et))
    (eqs : qs = et / (1 + et)) :
    (ps * dl ^ 2) ^ 2 + a ^ 2 * ps * dl ^ 2 - ps * (a ^ 2 + dl ^ 2) * dl ^ 2 = (-ps) * qs * dl ^ 4 := by
  subst eqs eps
  field_simp
  ring

/-- On the background qs·cc of the first exposure alone, the grating modulation (maximum minus minimum energy, divided by their sum) is ps/(ps + 2·qs·cc), which equals 1/(1 + 2·et·cc). -/
theorem grating_modulation_single_exposure (et cc ps qs : ℝ) (het : 0 < et) (hcc : 0 < cc) (eps : ps = 1 / (1 + et))
    (eqs : qs = et / (1 + et)) :
    ps / (ps + 2 * qs * cc) = 1 / (1 + 2 * et * cc) := by
  subst eqs eps
  field_simp

/-- On the equalised background qs left by both exposures, the grating modulation ps/(ps + 2·qs) equals 1/(1 + 2·et). -/
theorem grating_modulation_equalised_background (et ps qs : ℝ) (het : 0 < et) (eps : ps = 1 / (1 + et)) (eqs : qs = et / (1 + et)) :
    ps / (ps + 2 * qs) = 1 / (1 + 2 * et) := by
  subst eqs eps
  field_simp

end BackgroundEqualisingExposureInElectronBeam
